import Mathlib

/-!
# Flexoelectric bending of a cubic crystal: beam, plate and roller geometry

A cubic crystal plate, cut along its cube axes, is bent on rollers with its electrodes shorted. Axis 1 runs along the length, 2 along the width, 3 along the thickness. Elasticity and the flexoelectric law are linear, and the large faces are free of traction. k11 and k12 are the elastic constants c₁₁ and c₁₂. Without shear strain, the polarisation is P₃ = m11 ∂₃ε₃₃ + m12 ∂₃(ε₁₁ + ε₂₂), which defines the flexoelectric coefficients m11 and m12, here taken positive. nus is Poisson's ratio for a pull along a cube axis. The effective coefficient P₃/∂₃ε₁₁ is mub for a slender beam with free sides and mup for a plate in cylindrical bending, where the lateral curvature is zero. L is the distance between the outer rollers.
-/

open Real

namespace FlexoelectricBendingOfACubicCrystal

/-- The effective flexoelectric coefficient of the beam equals that of the plate times one minus Poisson's ratio. -/
theorem beam_coefficient_eq_one_sub_poisson_mul_plate_coefficient (k11 k12 m11 m12 nus mub mup : ℝ) (hk11 : 0 < k11) (hk12 : 0 < k12) (hm11 : 0 < m11)
    (hm12 : 0 < m12) (enus : nus = k12 / (k11 + k12)) (emub : mub = m12 - nus * (m11 + m12))
    (emup : mup = m12 - k12 / k11 * m11) :
    mub = (1 - nus) * mup := by
  subst emup emub enus
  field_simp
  ring

/-- For a plate in cylindrical bending, the ratio of the lateral stress σ₂₂ to the lengthwise stress σ₁₁, written in the elastic constants, equals Poisson's ratio. -/
theorem cylindrical_bending_stress_ratio_eq_poisson (k11 k12 nus : ℝ) (hk11 : 0 < k11) (hk12 : 0 < k12) (hne : k11 - k12 ^ 2 / k11 ≠ 0)
    (enus : nus = k12 / (k11 + k12)) :
    (k12 - k12 ^ 2 / k11) / (k11 - k12 ^ 2 / k11) = nus := by
  subst enus
  grind

/-- The four-point bending factor 24/(3L² − 4s²), which is the strain gradient ∂₃ε₁₁ between the inner rollers per unit deflection of the centre, becomes 12/L² when the distance s from each outer roller to its inner neighbour is L/2. -/
theorem four_point_curvature_factor_at_half_span (L : ℝ) (hL : 0 < L) (hne : 3 * L ^ 2 - 4 * (L / 2) ^ 2 ≠ 0) :
    24 / (3 * L ^ 2 - 4 * (L / 2) ^ 2) = 12 / L ^ 2 := by
  ring

end FlexoelectricBendingOfACubicCrystal
